import Mathlib

/-!
# Temperature of a lateral Fourier mode in a back-cooled die

A laterally infinite, uniform die of thickness t and thermal conductivity k conducts heat in a steady state, without internal sources. Heat enters through the front face, which has no sink. The back face is cooled with a uniform heat transfer coefficient h.

For a lateral Fourier mode of wavenumber κ, x = κt is the dimensionless wavenumber and b = ht/k is the Biot number; both are positive. The variable z is the depth divided by t, with z = 0 at the front and z = 1 at the back. The mode's temperature rise above the coolant, per unit incoming heat flux, is taken to be (t/k)θ(z), where

θ(z) = [x cosh(x(1 − z)) + b sinh(x(1 − z))] / [x(x sinh x + b cosh x)].

The symbol f stands for (x + b tanh x)/(x tanh x + b).
-/

open Real

namespace TemperatureOfALateralFourierMode

/-- The mode profile satisfies −dθ/dz = 1 at z = 0, the condition of unit heat flux into the front face. -/
theorem mode_profile_has_unit_flux_at_front_face (x b : ℝ) (hx : 0 < x) (hb : 0 < b) :
    -deriv (fun z ↦ (x * cosh (x * (1 - z)) + b * sinh (x * (1 - z))) / (x * (x * sinh x + b * cosh x))) 0 = 1 := by
  have hder : HasDerivAt (fun z ↦ (x * cosh (x * (1 - z)) + b * sinh (x * (1 - z))) / (x * (x * sinh x + b * cosh x))) _ 0 :=
    (((((hasDerivAt_id' _).const_sub 1).const_mul x).cosh.const_mul x).fun_add ((((hasDerivAt_id' _).const_sub 1).const_mul x).sinh.const_mul b)).div_const (x * (x * sinh x + b * cosh x))
  rw [hder.deriv]
  field_simp
  ring

/-- The mode profile satisfies dθ/dz = −bθ at z = 1: the heat flux conducted to the back face equals the flux given to the coolant. -/
theorem mode_profile_satisfies_cooling_condition_at_back_face (x b : ℝ) (hx : 0 < x) (hb : 0 < b) :
    deriv (fun z ↦ (x * cosh (x * (1 - z)) + b * sinh (x * (1 - z))) / (x * (x * sinh x + b * cosh x))) 1 = (-b) * ((x * cosh (x * (1 - 1)) + b * sinh (x * (1 - 1))) / (x * (x * sinh x + b * cosh x))) := by
  have hder : HasDerivAt (fun z ↦ (x * cosh (x * (1 - z)) + b * sinh (x * (1 - z))) / (x * (x * sinh x + b * cosh x))) _ 1 :=
    (((((hasDerivAt_id' _).const_sub 1).const_mul x).cosh.const_mul x).fun_add ((((hasDerivAt_id' _).const_sub 1).const_mul x).sinh.const_mul b)).div_const (x * (x * sinh x + b * cosh x))
  rw [hder.deriv]
  simp
  ring

/-- The dimensionless mode temperature at the front face is θ(0) = f/x, with f = (x + b tanh x)/(x tanh x + b). -/
theorem front_face_mode_temperature_eq_f_div_x (x b f : ℝ) (hx : 0 < x) (hb : 0 < b) (ef : f = (x + b * tanh x) / (x * tanh x + b)) :
    (x * cosh (x * (1 - 0)) + b * sinh (x * (1 - 0))) / (x * (x * sinh x + b * cosh x)) = f / x := by
  subst ef
  simp only [Real.sinh_eq, Real.cosh_eq, Real.tanh_eq_sinh_div_cosh]
  field_simp
  ring

end TemperatureOfALateralFourierMode
